import Mathlib

/-!
# Dissociative adsorption and product-inhibited film growth: coverage, order and scaling

A film grows from a gaseous precursor, and two surface models are considered.

In dissociative adsorption, the precursor splits into two fragments that take one site each, in equilibrium with recombination. Here u is the adsorption constant of the precursor times its concentration, and tw is the fraction of sites covered by fragments.

In product inhibition, the precursor reacts in first order on free sites, and the released product adsorbs on single sites in equilibrium. The state is steady, the precursor is undepleted and covers negligibly few sites, and the gas outside the film of gas at the surface is free of product. Rs is the rate of deposition events per area and time, cs the precursor concentration, kk the bare-surface rate coefficient, Ks the product's adsorption constant, ns the number of product molecules released per event, hs the product's transfer coefficient through the gas film, and la a positive scale factor.
-/

open Real

namespace DissociativeAdsorptionAndProductInhibitedFilm

/-- The fragment coverage tw = √u/(1 + √u) satisfies the equilibrium condition of dissociative adsorption, u(1 − tw)² = tw². -/
theorem dissociative_coverage_satisfies_equilibrium (u tw : ℝ) (hu : 0 < u) (etw : tw = √u / (1 + √u)) :
    u * (1 - tw) ^ 2 = tw ^ 2 := by
  subst etw
  field_simp
  rw [Real.sq_sqrt (by positivity)]
  ring

/-- The local order of the fragment coverage √u/(1 + √u) in u, that is, the derivative of its logarithm with respect to ln u, equals 1/(2(1 + √u)). -/
theorem local_order_of_dissociative_coverage (u : ℝ) (hu : 0 < u) :
    u * deriv (fun u ↦ log (√u / (1 + √u))) u = 1 / (2 * (1 + √u)) := by
  have hder : HasDerivAt (fun u ↦ log (√u / (1 + √u))) _ u :=
    (((hasDerivAt_id' _).sqrt (by positivity)).fun_div (((hasDerivAt_id' _).sqrt (by positivity)).const_add 1) (by positivity)).log (by positivity)
  rw [hder.deriv]
  field_simp
  rw [Real.sq_sqrt (by positivity)]
  ring

/-- In the rate formula for product-inhibited growth, multiplying the precursor concentration and the product's transfer coefficient by the same positive factor la multiplies the rate by la. -/
theorem inhibited_rate_scales_with_concentration_and_transfer_coefficient (cs kk Ks ns hs la Rs : ℝ) (hcs : 0 < cs) (hkk : 0 < kk) (hKs : 0 < Ks) (hns : 0 < ns)
    (hhs : 0 < hs) (hla : 0 < la)
    (eRs : Rs = hs / (2 * Ks * ns) * (√(1 + 4 * Ks * ns * kk * cs / hs) - 1)) :
    la * hs / (2 * Ks * ns) * (√(1 + 4 * Ks * ns * kk * (la * cs) / (la * hs)) - 1) = la * Rs := by
  subst eRs
  field_simp

end DissociativeAdsorptionAndProductInhibitedFilm
